import Mathlib

/-!
# Barrier lowering in an acceptor-doped blocking layer

A layer of thickness t, permittivity ep and uniform, fully ionised net acceptor density Nn separates identical n-type contacts. Mobile charge is neglected; q is the elementary charge. The source (x=0) is at potential zero, the drain (x=t) at U. The solution of Poisson's equation, φ(x) = U·x/t − q·Nn·x·(t−x)/(2·ep), is taken as given; xm is its stationary point. Up to punch-through (U = 4·f0), xm lies in the layer and the barrier, in volts, is −φ(xm), with zero-bias value f0 = q·Nn·t²/(8·ep). The charges per area on the source and drain faces are ss and sd. For contacts with finite donor density Nd and permittivity ep, depleted next to the layer, the source and drain charges are s1 and s2, r = 1 + Nn/Nd, and U is measured between the neutral contact regions.
-/

open Real

namespace BarrierLoweringInAnAcceptorDoped

/-- The potential profile φ vanishes at the source face x = 0. -/
theorem potential_zero_at_source (t Nn ep q U : ℝ) (ht : 0 < t) (hNn : 0 < Nn) (hep : 0 < ep) (hq : 0 < q) (hU : 0 < U) :
    U * 0 / t - q * Nn * 0 * (t - 0) / (2 * ep) = 0 := by
  ring

/-- The potential profile φ equals the applied voltage U at the drain face x = t. -/
theorem potential_eq_bias_at_drain (t Nn ep q U : ℝ) (ht : 0 < t) (hNn : 0 < Nn) (hep : 0 < ep) (hq : 0 < q) (hU : 0 < U) :
    U * t / t - q * Nn * t * (t - t) / (2 * ep) = U := by
  field_simp
  ring

/-- The derivative dφ/dx vanishes at xm = t/2 − ep·U/(q·Nn·t). -/
theorem potential_stationary_at_xm (t Nn ep q U xm : ℝ) (ht : 0 < t) (hNn : 0 < Nn) (hep : 0 < ep) (hq : 0 < q) (hU : 0 < U)
    (exm : xm = t / 2 - ep * U / (q * Nn * t)) :
    deriv (fun x ↦ U * x / t - q * Nn * x * (t - x) / (2 * ep)) xm = 0 := by
  subst exm
  have hder : HasDerivAt (fun x ↦ U * x / t - q * Nn * x * (t - x) / (2 * ep)) _ (t / 2 - ep * U / (q * Nn * t)) :=
    (((hasDerivAt_id' _).const_mul U).div_const t).fun_sub ((((hasDerivAt_id' _).const_mul (q * Nn)).fun_mul ((hasDerivAt_id' _).const_sub t)).div_const (2 * ep))
  rw [hder.deriv]
  field_simp
  ring

/-- In terms of the zero-bias barrier f0, the stationary point of the potential lies at xm = (t/2)·(1 − U/(4·f0)). -/
theorem stationary_point_in_terms_of_zero_bias_barrier (t Nn ep q U f0 xm : ℝ) (ht : 0 < t) (hNn : 0 < Nn) (hep : 0 < ep) (hq : 0 < q)
    (hU : 0 < U) (ef0 : f0 = q * Nn * t ^ 2 / (8 * ep))
    (exm : xm = t / 2 - ep * U / (q * Nn * t)) :
    xm = t / 2 * (1 - U / (4 * f0)) := by
  subst exm ef0
  field_simp
  ring

/-- The negative of the potential at the stationary point, −φ(xm), equals f0·(1 − U/(4·f0))². -/
theorem barrier_from_potential_profile (t Nn ep q U f0 xm : ℝ) (ht : 0 < t) (hNn : 0 < Nn) (hep : 0 < ep) (hq : 0 < q)
    (hU : 0 < U) (ef0 : f0 = q * Nn * t ^ 2 / (8 * ep))
    (exm : xm = t / 2 - ep * U / (q * Nn * t)) :
    -(U * xm / t - q * Nn * xm * (t - xm) / (2 * ep)) = f0 * (1 - U / (4 * f0)) ^ 2 := by
  subst exm ef0
  field_simp
  ring

/-- The quantity f0 + φ(xm), which up to punch-through is the lowering of the barrier from its zero-bias value, equals U/2 − U²/(16·f0). -/
theorem barrier_lowering_linear_and_quadratic_terms (t Nn ep q U f0 xm : ℝ) (ht : 0 < t) (hNn : 0 < Nn) (hep : 0 < ep) (hq : 0 < q)
    (hU : 0 < U) (ef0 : f0 = q * Nn * t ^ 2 / (8 * ep))
    (exm : xm = t / 2 - ep * U / (q * Nn * t)) :
    f0 + (U * xm / t - q * Nn * xm * (t - xm) / (2 * ep)) = U / 2 - U ^ 2 / (16 * f0) := by
  subst exm ef0
  field_simp
  ring

/-- The permittivity times the field −dφ/dx at the source face equals the source charge per area, ss = q·Nn·t/2 − ep·U/t. -/
theorem source_charge_from_field (t Nn ep q U ss : ℝ) (ht : 0 < t) (hNn : 0 < Nn) (hep : 0 < ep) (hq : 0 < q) (hU : 0 < U)
    (ess : ss = q * Nn * t / 2 - ep * U / t) :
    (-ep) * deriv (fun x ↦ U * x / t - q * Nn * x * (t - x) / (2 * ep)) 0 = ss := by
  subst ess
  have hder : HasDerivAt (fun x ↦ U * x / t - q * Nn * x * (t - x) / (2 * ep)) _ 0 :=
    (((hasDerivAt_id' _).const_mul U).div_const t).fun_sub ((((hasDerivAt_id' _).const_mul (q * Nn)).fun_mul ((hasDerivAt_id' _).const_sub t)).div_const (2 * ep))
  rw [hder.deriv]
  field_simp
  ring

/-- The permittivity times the potential gradient dφ/dx at the drain face equals the drain charge per area, sd = q·Nn·t/2 + ep·U/t. -/
theorem drain_charge_from_field (t Nn ep q U sd : ℝ) (ht : 0 < t) (hNn : 0 < Nn) (hep : 0 < ep) (hq : 0 < q) (hU : 0 < U)
    (esd : sd = q * Nn * t / 2 + ep * U / t) :
    ep * deriv (fun x ↦ U * x / t - q * Nn * x * (t - x) / (2 * ep)) t = sd := by
  subst esd
  have hder : HasDerivAt (fun x ↦ U * x / t - q * Nn * x * (t - x) / (2 * ep)) _ t :=
    (((hasDerivAt_id' _).const_mul U).div_const t).fun_sub ((((hasDerivAt_id' _).const_mul (q * Nn)).fun_mul ((hasDerivAt_id' _).const_sub t)).div_const (2 * ep))
  rw [hder.deriv]
  field_simp
  ring

/-- The source and drain charges per area add up to q·Nn·t, the magnitude of the acceptor charge per area in the layer. -/
theorem contact_charges_balance_acceptor_charge (t Nn ep q U sd ss : ℝ) (ht : 0 < t) (hNn : 0 < Nn) (hep : 0 < ep) (hq : 0 < q)
    (hU : 0 < U) (esd : sd = q * Nn * t / 2 + ep * U / t)
    (ess : ss = q * Nn * t / 2 - ep * U / t) :
    ss + sd = q * Nn * t := by
  subst ess esd
  ring

/-- The electrostatic stress sd²/(2·ep) at the drain face exceeds the stress ss²/(2·ep) at the source face by q·Nn·U. -/
theorem electrostatic_stress_difference_between_faces (t Nn ep q U sd ss : ℝ) (ht : 0 < t) (hNn : 0 < Nn) (hep : 0 < ep) (hq : 0 < q)
    (hU : 0 < U) (esd : sd = q * Nn * t / 2 + ep * U / t)
    (ess : ss = q * Nn * t / 2 - ep * U / t) :
    (sd ^ 2 - ss ^ 2) / (2 * ep) = q * Nn * U := by
  subst ess esd
  field_simp
  ring

/-- With ss = q·Nn·t/2 − ep·U/t, the force-balance expression for the barrier, ss²/(2·ep·q·Nn), equals f0·(1 − U/(4·f0))². -/
theorem barrier_from_source_charge (t Nn ep q U f0 ss : ℝ) (ht : 0 < t) (hNn : 0 < Nn) (hep : 0 < ep) (hq : 0 < q)
    (hU : 0 < U) (ef0 : f0 = q * Nn * t ^ 2 / (8 * ep))
    (ess : ss = q * Nn * t / 2 - ep * U / t) :
    ss ^ 2 / (2 * ep * q * Nn) = f0 * (1 - U / (4 * f0)) ^ 2 := by
  subst ess ef0
  field_simp
  ring

/-- For finite contact doping, the charges per area s1 = q·Nn·t/2 − ep·U/(r·t) and s2 = q·Nn·t/2 + ep·U/(r·t) satisfy r·(s2² − s1²)/(2·ep·q·Nn) = U. -/
theorem bias_from_charges_with_finite_contact_doping (t Nn ep q U Nd r s1 s2 : ℝ) (ht : 0 < t) (hNn : 0 < Nn) (hep : 0 < ep) (hq : 0 < q)
    (hU : 0 < U) (hNd : 0 < Nd) (er : r = 1 + Nn / Nd)
    (es1 : s1 = q * Nn * t / 2 - ep * U / (r * t))
    (es2 : s2 = q * Nn * t / 2 + ep * U / (r * t)) :
    r * (s2 ^ 2 - s1 ^ 2) / (2 * ep * q * Nn) = U := by
  subst es2 es1 er
  field_simp
  ring

end BarrierLoweringInAnAcceptorDoped
